import Mathlib

/-!
# Mean density of states of a particle in a box from the Weyl law

A spinless particle moves freely inside a bounded box, and its wave function vanishes on the walls. Energy E is measured from the bottom of the potential, and the wavenumber is k = √(2mE)/ħ. The Weyl law assigns one state to each phase-space volume (2πħ)^f in f dimensions. It gives the mean number of states with energy up to E as N₀ = Vk³/(6π²) in three dimensions and N₀ = Ak²/(4π) in two. These counts are taken as premises. The theorems compute the mean density of states d₀ = dN₀/dE.

In the theorems, mass is the particle's mass m, hb is the reduced Planck constant ħ, en is the energy E, vol is the volume V of the three-dimensional box, and area is the area A of the two-dimensional box. All are positive. Derivatives are taken with respect to en, with the other quantities fixed.
-/

open Real

namespace MeanDensityOfStatesOfA

/-- For a three-dimensional box, the derivative of the Weyl count Vk³/(6π²) with respect to energy is Vmk/(2π²ħ²), where k = √(2mE)/ħ. -/
theorem weyl_density_of_states_box_3d (mass hb en vol : ℝ) (hmass : 0 < mass) (hhb : 0 < hb) (hen : 0 < en) (hvol : 0 < vol) :
    deriv (fun en ↦ vol * (√(2 * mass * en) / hb) ^ 3 / (6 * π ^ 2)) en = vol * mass * (√(2 * mass * en) / hb) / (2 * π ^ 2 * hb ^ 2) := by
  have hder : HasDerivAt (fun en ↦ vol * (√(2 * mass * en) / hb) ^ 3 / (6 * π ^ 2)) _ en :=
    ((((((hasDerivAt_id' _).const_mul (2 * mass)).sqrt (by positivity)).div_const hb).fun_pow 3).const_mul vol).div_const (6 * π ^ 2)
  rw [hder.deriv]
  grind

/-- For a two-dimensional box, the derivative of the Weyl count Ak²/(4π) with respect to energy, where k² = 2mE/ħ², is the constant Am/(2πħ²). -/
theorem weyl_density_of_states_box_2d (mass hb en area : ℝ) (hmass : 0 < mass) (hhb : 0 < hb) (hen : 0 < en) (harea : 0 < area) :
    deriv (fun en ↦ area * (2 * mass * en / hb ^ 2) / (4 * π)) en = area * mass / (2 * π * hb ^ 2) := by
  have hder : HasDerivAt (fun en ↦ area * (2 * mass * en / hb ^ 2) / (4 * π)) _ en :=
    ((((hasDerivAt_id' _).const_mul (2 * mass)).div_const (hb ^ 2)).const_mul area).div_const (4 * π)
  rw [hder.deriv]
  ring

end MeanDensityOfStatesOfA
